import Mathlib

/-!
# Steady heat flow into a die: point source on a half-space and sinusoidal flux on a plate

Heat flows steadily into a die through its surface z = 0, obeying Fourier's law with constant conductivity kk; z is the depth, and no heat is generated inside. The temperature rise under a heated block is a superposition of point-source fields or of responses to sinusoidal flux patterns.

On a half-space with otherwise insulated surface, a point source of unit power gives the rise 1/(2π·kk·x), where x is the distance from the source. At depth z and lateral distance s, its downward flux is z/(2π(s² + z²)^(3/2)).

For a laterally unbounded plate of thickness Lt with its back face held at zero rise, a sinusoidal flux of unit amplitude and wavenumber magnitude kap gives the temperature amplitude sinh(kap·(Lt − z))/(kk·kap·cosh(kap·Lt)). With w = kap·Lt, the plate's surface response falls short of the half-space response 1/(kk·kap) by the fraction 1 − tanh w.
-/

open Real

namespace SteadyHeatFlowIntoADie

/-- For the temperature rise 1/(2π·kk·x), the radial heat flux times the hemisphere area 2πx² equals 1 at every radius x > 0. -/
theorem point_source_unit_power_through_hemisphere (x kk : ℝ) (hx : 0 < x) (hkk : 0 < kk) :
    (-kk) * deriv (fun x ↦ 1 / (2 * π * kk * x)) x * 2 * π * x ^ 2 = 1 := by
  have hder : HasDerivAt (fun x ↦ 1 / (2 * π * kk * x)) _ x :=
    (hasDerivAt_const _ 1).fun_div ((hasDerivAt_id' _).const_mul (2 * π * kk)) (by positivity)
  rw [hder.deriv]
  field_simp
  ring

/-- At depth z > 0 and lateral distance s > 0, the derivative of 1 − z/√(s² + z²) with respect to s is z·s/(s² + z²)^(3/2), the downward flux of a unit point source times the circumference 2πs. -/
theorem point_source_ring_flux_antiderivative (z s : ℝ) (hz : 0 < z) (hs : 0 < s) :
    deriv (fun s ↦ 1 - z / √(s ^ 2 + z ^ 2)) s = z * s / (√(s ^ 2 + z ^ 2)) ^ 3 := by
  have hder : HasDerivAt (fun s ↦ 1 - z / √(s ^ 2 + z ^ 2)) _ s :=
    ((hasDerivAt_const _ z).fun_div ((((hasDerivAt_id' _).fun_pow 2).add_const (z ^ 2)).sqrt (by positivity)) (by positivity)).const_sub 1
  rw [hder.deriv]
  ring

/-- For the plate's temperature amplitude sinh(kap·(Lt − z))/(kk·kap·cosh(kap·Lt)), the amplitude of the heat flux entering the surface, −kk times the derivative with respect to z at z = 0, equals 1. -/
theorem plate_profile_has_unit_surface_flux (kk kap Lt : ℝ) (hkk : 0 < kk) (hkap : 0 < kap) (hLt : 0 < Lt) :
    (-kk) * deriv (fun z ↦ sinh (kap * (Lt - z)) / (kk * kap * cosh (kap * Lt))) 0 = 1 := by
  have hder : HasDerivAt (fun z ↦ sinh (kap * (Lt - z)) / (kk * kap * cosh (kap * Lt))) _ 0 :=
    (((hasDerivAt_id' _).const_sub Lt).const_mul kap).sinh.div_const (kk * kap * cosh (kap * Lt))
  rw [hder.deriv]
  field_simp
  ring

/-- At the surface z = 0, the plate's temperature amplitude per unit flux amplitude equals tanh(kap·Lt)/(kk·kap). -/
theorem plate_surface_response_eq_tanh (kk kap Lt : ℝ) (hkk : 0 < kk) (hkap : 0 < kap) (hLt : 0 < Lt) :
    sinh (kap * (Lt - 0)) / (kk * kap * cosh (kap * Lt)) = tanh (kap * Lt) / (kk * kap) := by
  simp only [Real.sinh_eq, Real.cosh_eq, Real.tanh_eq_sinh_div_cosh]
  field_simp
  ring

/-- For w > 0, the derivative of w − ln cosh w with respect to w is 1 − tanh w, the fraction by which the plate's surface response falls short of the half-space response. -/
theorem one_sub_tanh_antiderivative (w : ℝ) (hw : 0 < w) :
    deriv (fun w ↦ w - log (cosh w)) w = 1 - tanh w := by
  have hder : HasDerivAt (fun w ↦ w - log (cosh w)) _ w :=
    (hasDerivAt_id' _).fun_sub ((hasDerivAt_id' _).cosh.log (by positivity))
  rw [hder.deriv]
  rw [Real.tanh_eq_sinh_div_cosh]
  field_simp

end SteadyHeatFlowIntoADie
